import Mathlib

/-!
# Variance of an interface resistance from two fitted temperature lines

Heat flows steadily and in one dimension through two bars with an interface between them, without side losses. Both bars have the same known constant conductivity kk. Each carries nn thermometers at the same known distances from its face at the interface, with mean distance xm. The readings have independent errors of mean zero and standard deviation sv. A least-squares line fitted in each bar gives the temperature jump at the interface and the gradient, with true values Jv and Gv > 0. The interface resistance for unit area is jump/(kk · gradient); dJ and dG are its partial derivatives with respect to the jump and the gradient, at the true values. Qx has two meanings: in the first theorem it is the sum of squared deviations of the distances in one bar from xm, in the second the length of bar that has the same resistance as the interface.
-/

open Real

namespace VarianceOfAnInterfaceResistanceFrom

/-- The first-order variance of the interface resistance, composed of the variances of jump and gradient and their covariance −sv²·xm/Qx, equals 2·sv²/(kk·Gv)² times the sum of 1/nn and (xm + Jv/(2·Gv))²/Qx. -/
theorem resistance_variance_with_jump_gradient_covariance (Jv Gv kk sv nn xm Qx dG dJ : ℝ) (hJv : 0 < Jv) (hGv : 0 < Gv) (hkk : 0 < kk)
    (hsv : 0 < sv) (hnn : 0 < nn) (hxm : 0 < xm) (hQx : 0 < Qx)
    (edG : dG = deriv (fun Gv ↦ Jv / (kk * Gv)) Gv)
    (edJ : dJ = deriv (fun Jv ↦ Jv / (kk * Gv)) Jv) :
    dJ ^ 2 * 2 * sv ^ 2 * (1 / nn + xm ^ 2 / Qx) + dG ^ 2 * sv ^ 2 / (2 * Qx) - 2 * dJ * dG * sv ^ 2 * xm / Qx = 2 * sv ^ 2 / (kk * Gv) ^ 2 * (1 / nn + (xm + Jv / (2 * Gv)) ^ 2 / Qx) := by
  subst edJ edG
  have hder1 : HasDerivAt (fun Jv ↦ Jv / (kk * Gv)) _ Jv :=
    (hasDerivAt_id' _).div_const (kk * Gv)
  have hder2 : HasDerivAt (fun Gv ↦ Jv / (kk * Gv)) _ Gv :=
    (hasDerivAt_const _ Jv).fun_div ((hasDerivAt_id' _).const_mul kk) (by positivity)
  rw [hder1.deriv, hder2.deriv]
  field_simp
  ring

/-- The square of the mean thermometer distance plus the square of half the equivalent bar length equals half the square of the sum of these two lengths plus half the square of their difference. -/
theorem sq_mean_distance_add_sq_half_equivalent_length (xm Qx : ℝ) (hxm : 0 < xm) (hQx : 0 < Qx) :
    xm ^ 2 + Qx ^ 2 / 4 = (xm + Qx / 2) ^ 2 / 2 + (xm - Qx / 2) ^ 2 / 2 := by
  ring

end VarianceOfAnInterfaceResistanceFrom
